import Mathlib

/-!
# Fowler–Nordheim tunnelling and the centroid of trapped oxide charge

A planar tunnel-oxide capacitor, free of oxide charge before stress, traps electrons in its oxide. Current is injected by Fowler–Nordheim tunnelling, without image forces, and no trapped charge lies between an interface and the barrier exit of electrons injected there.

In `deriv_fowler_nordheim_current`, fc is the field magnitude at the electron-emitting electrode, and the current density is a·fc²·exp(−b/fc). Here a = q³mₑ/(16π²ℏm*Φ) and b = 4√(2m*)Φ^(3/2)/(3ℏq), with elementary charge q, free-electron mass mₑ, effective mass m* in the oxide and barrier height Φ.

In `sum_sq_partial_derivs_relative_centroid`, a and b are the increases in oxide voltage magnitude after stress, for injection from the silicon and from the gate respectively, each read at unchanged current density. The mean distance of the trapped electrons from the silicon, divided by the oxide thickness, is b/(a + b).
-/

open Real

namespace FowlerNordheimTunnellingAndTheCentroid

/-- The derivative of the Fowler–Nordheim current density a·fc²·exp(−b/fc) with respect to the cathode field fc is a·(2fc + b)·exp(−b/fc). -/
theorem deriv_fowler_nordheim_current (fc a b : ℝ) (hfc : 0 < fc) (ha : 0 < a) (hb : 0 < b) :
    deriv (fun fc ↦ a * fc ^ 2 * exp ((-b) / fc)) fc = a * (2 * fc + b) * exp ((-b) / fc) := by
  have hder : HasDerivAt (fun fc ↦ a * fc ^ 2 * exp ((-b) / fc)) _ fc :=
    (((hasDerivAt_id' _).fun_pow 2).const_mul a).fun_mul ((hasDerivAt_const _ (-b)).fun_div (hasDerivAt_id' _) (by positivity)).exp
  rw [hder.deriv]
  field_simp
  ring

/-- The squared partial derivatives of the relative centroid b/(a + b) with respect to the two voltage shifts a and b add up to (a² + b²)/(a + b)⁴. -/
theorem sum_sq_partial_derivs_relative_centroid (a b : ℝ) (ha : 0 < a) (hb : 0 < b) :
    (deriv (fun a ↦ b / (a + b)) a) ^ 2 + (deriv (fun b ↦ b / (a + b)) b) ^ 2 = (a ^ 2 + b ^ 2) / (a + b) ^ 4 := by
  have hder1 : HasDerivAt (fun a ↦ b / (a + b)) _ a :=
    (hasDerivAt_const _ b).fun_div ((hasDerivAt_id' _).add_const b) (by positivity)
  have hder2 : HasDerivAt (fun b ↦ b / (a + b)) _ b :=
    (hasDerivAt_id' _).fun_div ((hasDerivAt_id' _).const_add a) (by positivity)
  rw [hder1.deriv, hder2.deriv]
  field_simp
  ring

end FowlerNordheimTunnellingAndTheCentroid
